import Mathlib

/-!
# Oxygen balance in a Czochralski silicon melt

A silicon crystal is pulled from a well-mixed melt of equal density. For oxygen concentration C, melt volume V and time t, the assumed balance is d(VC)/dt = gc·(cs−C) − gs·C − gx·C. Here cs is the concentration in equilibrium with the liner; gc, gs and gx are the conductances (volume per time) of liner dissolution, SiO evaporation and crystal uptake, with sum gt. The crystal grows at volume rate q with segregation coefficient k, so gx = k·q. V0 and c0 are the initial volume and concentration.

Oxygen-free feed keeps V = V0. Then css is the steady concentration, ct the concentration at time t, and cz that concentration for gc = 0.

Without feed, V = V0−q·t and the conductances are held fixed. Then gb = gc+gs+(k−1)·q is the effective conductance, cbs = gc·cs/gb, and cl is a linear trial concentration with slope u.
-/

open Real

namespace OxygenBalanceInACzochralskiSilicon

/-- At the concentration css = gc·cs/gt, the oxygen supplied by the liner equals the oxygen lost to evaporation and to the crystal together. -/
theorem steady_supply_equals_losses (gc gs gx cs gt css : ℝ) (hgc : 0 < gc) (hgs : 0 < gs) (hgx : 0 < gx) (hcs : 0 < cs)
    (egt : gt = gc + gs + gx) (ecss : css = gc * cs / gt) :
    gc * (cs - css) = (gs + gx) * css := by
  subst ecss egt
  field_simp
  ring

/-- The steady concentration equals the source strength gc·cs divided by the drain conductance gs + gx, times the factor 1 − gc/gt, where gc/gt is the liner's share of the total conductance. -/
theorem steady_concentration_in_terms_of_liner_share (gc gs gx cs gt css : ℝ) (hgc : 0 < gc) (hgs : 0 < gs) (hgx : 0 < gx) (hcs : 0 < cs)
    (egt : gt = gc + gs + gx) (ecss : css = gc * cs / gt) :
    css = (1 - gc / gt) * gc * cs / (gs + gx) := by
  subst ecss egt
  field_simp
  ring

/-- At constant volume V0, the concentration ct = css + (c0 − css)·exp(−gt·t/V0) satisfies the oxygen balance: the time derivative of V0·ct equals the liner supply minus the losses to evaporation and to the crystal. -/
theorem exponential_relaxation_satisfies_oxygen_balance (gc gs gx cs V0 c0 t gt css ct : ℝ) (hgc : 0 < gc) (hgs : 0 < gs) (hgx : 0 < gx)
    (hcs : 0 < cs) (hV0 : 0 < V0) (hc0 : 0 < c0) (ht : 0 < t) (egt : gt = gc + gs + gx)
    (ecss : css = gc * cs / gt) (ect : ct = css + (c0 - css) * exp ((-gt) * t / V0)) :
    deriv (fun t ↦ V0 * (gc * cs / (gc + gs + gx) + (c0 - gc * cs / (gc + gs + gx)) * exp ((-(gc + gs + gx)) * t / V0))) t = gc * (cs - ct) - gs * ct - gx * ct := by
  subst ect ecss egt
  have hder : HasDerivAt (fun t ↦ V0 * (gc * cs / (gc + gs + gx) + (c0 - gc * cs / (gc + gs + gx)) * exp ((-(gc + gs + gx)) * t / V0))) _ t :=
    (((((hasDerivAt_id' _).const_mul (-(gc + gs + gx))).div_const V0).exp.const_mul (c0 - gc * cs / (gc + gs + gx))).const_add (gc * cs / (gc + gs + gx))).const_mul V0
  rw [hder.deriv]
  field_simp
  ring

/-- Doubling both the liner and the evaporation conductance gives the same steady melt concentration as halving the crystal conductance. -/
theorem doubling_liner_and_surface_equals_halving_crystal_conductance (gc gs gx cs : ℝ) (hgc : 0 < gc) (hgs : 0 < gs) (hgx : 0 < gx) (hcs : 0 < cs) :
    2 * gc * cs / (2 * gc + 2 * gs + gx) = gc * cs / (gc + gs + gx / 2) := by
  field_simp

/-- For the shrinking volume V = V0 − q·t and the linear concentration cl = c0 + u·t, the difference between d(V·cl)/dt and the net oxygen inflow gc·(cs − cl) − gs·cl − k·q·cl equals the difference between V·d(cl)/dt and gc·cs − gb·cl. -/
theorem no_feed_balance_rearranged_for_linear_concentration (gc gs cs q k V0 c0 t u cl gb : ℝ) (hgc : 0 < gc) (hgs : 0 < gs) (hcs : 0 < cs)
    (hq : 0 < q) (hk : 0 < k) (hV0 : 0 < V0) (hc0 : 0 < c0) (ht : 0 < t)
    (ecl : cl = c0 + u * t) (egb : gb = gc + gs + (k - 1) * q) :
    deriv (fun t ↦ (V0 - q * t) * (c0 + u * t)) t - (gc * (cs - cl) - gs * cl - k * q * cl) = (V0 - q * t) * deriv (fun t ↦ c0 + u * t) t - (gc * cs - gb * cl) := by
  subst egb ecl
  have hder1 : HasDerivAt (fun t ↦ (V0 - q * t) * (c0 + u * t)) _ t :=
    (((hasDerivAt_id' _).const_mul q).const_sub V0).fun_mul (((hasDerivAt_id' _).const_mul u).const_add c0)
  have hder2 : HasDerivAt (fun t ↦ c0 + u * t) _ t :=
    ((hasDerivAt_id' _).const_mul u).const_add c0
  rw [hder1.deriv, hder2.deriv]
  ring

/-- For nonzero gb, the driving term gc·cs − gb·c0 of the balance without feed equals gb times the difference cbs − c0 between the level cbs and the concentration c0. -/
theorem no_feed_driving_term_proportional_to_gap (gc gs cs q k c0 gb cbs : ℝ) (hgc : 0 < gc) (hgs : 0 < gs) (hcs : 0 < cs) (hq : 0 < q)
    (hk : 0 < k) (hc0 : 0 < c0) (hne : gb ≠ 0) (egb : gb = gc + gs + (k - 1) * q)
    (ecbs : cbs = gc * cs / gb) :
    gc * cs - gb * c0 = gb * (cbs - c0) := by
  subst ecbs egb
  field_simp

/-- The concentration cz, which decays exponentially from c0 with time constant V0/(gs + gx), satisfies V0·d(cz)/dt = −(gs + gx)·cz, the constant-volume balance with no oxygen from the liner. -/
theorem exponential_decay_satisfies_balance_without_liner_source (gs gx V0 c0 t cz : ℝ) (hgs : 0 < gs) (hgx : 0 < gx) (hV0 : 0 < V0) (hc0 : 0 < c0)
    (ht : 0 < t) (ecz : cz = c0 * exp ((-t) * (gs + gx) / V0)) :
    V0 * deriv (fun t ↦ c0 * exp ((-t) * (gs + gx) / V0)) t = (-(gs + gx)) * cz := by
  subst ecz
  have hder : HasDerivAt (fun t ↦ c0 * exp ((-t) * (gs + gx) / V0)) _ t :=
    (((hasDerivAt_id' _).fun_neg.mul_const (gs + gx)).div_const V0).exp.const_mul c0
  rw [hder.deriv]
  field_simp

end OxygenBalanceInACzochralskiSilicon
